import Mathlib

/-!
# Tensile strength of a bar in quadratic and linear phase-field models of fracture

A bar with modulus E and fracture energy G is under quasi-static uniaxial tension. Damage d (0 intact, 1 broken) multiplies its stiffness by (1−d)². The crack energy is G times the integral over position x of the density (dⁿ/l + l·d′²)/cₙ, where l is the phase-field length setting the crack's width and d′ = ∂d/∂x. The quadratic model has n=2, c₂=2; the linear model has n=1, c₁=8/3.

In the completed square, s = d^(n/2) and q = |d′|. In the stress formulas, q is instead the scaled strain ε√(El/G), with ε the elastic strain. A uniformly damaged bar carries the stress (1−d)²q in units of σ* = √(EG/l). Under monotonic loading, the damage criterion gives d = q²/(1+q²) in the quadratic model and, for q² ≥ 3/8, d = 1−3/(8q²) in the linear model.
-/

open Real

namespace TensileStrengthOfABarIn

/-- For positive s = d^(n/2) and q = |d′|, the expression s²/l + l·q² in the crack density equals the square (s/√l − √l·q)² plus 2sq. -/
theorem crack_density_completed_square (s q l : ℝ) (hs : 0 < s) (hq : 0 < q) (hl : 0 < l) :
    (s / √l - √l * q) ^ 2 + 2 * s * q = s ^ 2 / l + l * q ^ 2 := by
  field_simp
  rw [Real.sq_sqrt (by positivity)]
  ring

/-- The function d(x) = (1 − x/(2l))², which is the crack profile of the linear model for 0 < x ≤ 2l, satisfies l²·d′² = d. -/
theorem linear_crack_profile_satisfies_gradient_equation (x l : ℝ) (hx : 0 < x) (hl : 0 < l) :
    l ^ 2 * (deriv (fun x ↦ (1 - x / (2 * l)) ^ 2) x) ^ 2 = (1 - x / (2 * l)) ^ 2 := by
  have hder : HasDerivAt (fun x ↦ (1 - x / (2 * l)) ^ 2) _ x :=
    (((hasDerivAt_id' _).div_const (2 * l)).const_sub 1).fun_pow 2
  rw [hder.deriv]
  grind

/-- With the damage d = q²/(1+q²) of the quadratic model at scaled strain q > 0, the scaled stress (1−d)²q equals q/(1+q²)². -/
theorem quadratic_model_uniform_stress (q : ℝ) (hq : 0 < q) :
    (1 - q ^ 2 / (1 + q ^ 2)) ^ 2 * q = q / (1 + q ^ 2) ^ 2 := by
  field_simp
  ring

/-- With the damage d = 1 − 3/(8q²) of the linear model's damaged branch at scaled strain q, the scaled stress (1−d)²q equals (3/8)²/q³. -/
theorem linear_model_softening_stress (q : ℝ) (hq : 0 < q) :
    (1 - (1 - 3 / (8 * q ^ 2))) ^ 2 * q = (3 / 8) ^ 2 / q ^ 3 := by
  field_simp
  ring

/-- The factor d(1−d)³, which appears in the quadratic model's bound on the squared stress with d the smallest damage in the bar, has derivative (1−d)²(1−4d) with respect to d. -/
theorem quadratic_model_stress_bound_factor_derivative (d : ℝ) (hd : 0 < d) :
    deriv (fun d ↦ d * (1 - d) ^ 3) d = (1 - d) ^ 2 * (1 - 4 * d) := by
  have hder : HasDerivAt (fun d ↦ d * (1 - d) ^ 3) _ d :=
    (hasDerivAt_id' _).fun_mul (((hasDerivAt_id' _).const_sub 1).fun_pow 3)
  rw [hder.deriv]
  ring

/-- For d > 0 and d ≠ 1, the factor 1/(1−d)² by which damage multiplies the local compliance has derivative 2/(1−d)³ with respect to d. -/
theorem compliance_factor_derivative (d : ℝ) (hd : 0 < d) (hne : (1 - d) ^ 2 ≠ 0) (hne1 : (1 - d) ^ 3 ≠ 0) :
    deriv (fun d ↦ 1 / (1 - d) ^ 2) d = 2 / (1 - d) ^ 3 := by
  have hder : HasDerivAt (fun d ↦ 1 / (1 - d) ^ 2) _ d :=
    (hasDerivAt_const _ 1).fun_div (((hasDerivAt_id' _).const_sub 1).fun_pow 2) hne
  rw [hder.deriv]
  grind

/-- In the quadratic model, the crack energy per unit volume G·d²/(2l) at the uniform damage d = 1/4 of the stress peak equals G/(8l) − 3G/(32l). These two terms are the values, taken as given here, of the work done up to the peak and the elastic energy stored there, per unit volume. -/
theorem quadratic_model_damage_energy_at_peak (l G : ℝ) (hl : 0 < l) (hG : 0 < G) :
    G * (1 / 4) ^ 2 / (2 * l) = G / (8 * l) - 3 * G / (32 * l) := by
  ring

end TensileStrengthOfABarIn
